import Mathlib

/-!
# Derivatives of the Fermi function for thermoelectric transport through a quantum dot

A quantum dot in a nanowire exchanges independent electrons with two reservoirs that differ slightly in electrochemical potential and temperature. The occupation of states in a reservoir is given by the Fermi function f = 1/(exp((en − m)/th) + 1). The linear response of the particle and heat currents rests on the first derivatives of f, which are related to each other here. In the theorems, en is the electron energy E, m is the electrochemical potential μ of the reservoir, and th is the thermal energy k_B·T, the Boltzmann constant times the absolute temperature, which is taken to be positive.
-/

open Real

namespace DerivativesOfTheFermiFunctionFor

/-- The derivative of the Fermi function with respect to the electrochemical potential is minus its derivative with respect to the electron energy. -/
theorem deriv_fermi_potential_eq_neg_deriv_energy (en m th : ℝ) (hth : 0 < th) :
    deriv (fun m ↦ 1 / (exp ((en - m) / th) + 1)) m = -deriv (fun en ↦ 1 / (exp ((en - m) / th) + 1)) en := by
  have hder1 : HasDerivAt (fun m ↦ 1 / (exp ((en - m) / th) + 1)) _ m :=
    (hasDerivAt_const _ 1).fun_div ((((hasDerivAt_id' _).const_sub en).div_const th).exp.add_const 1) (by positivity)
  have hder2 : HasDerivAt (fun en ↦ 1 / (exp ((en - m) / th) + 1)) _ en :=
    (hasDerivAt_const _ 1).fun_div ((((hasDerivAt_id' _).sub_const m).div_const th).exp.add_const 1) (by positivity)
  rw [hder1.deriv, hder2.deriv]
  ring

/-- The derivative of the Fermi function with respect to the thermal energy k_B·T is its derivative with respect to the electron energy E, multiplied by −(E − μ)/(k_B·T). -/
theorem deriv_fermi_thermal_energy_eq_mul_deriv_energy (en m th : ℝ) (hth : 0 < th) :
    deriv (fun th ↦ 1 / (exp ((en - m) / th) + 1)) th = (-(en - m)) / th * deriv (fun en ↦ 1 / (exp ((en - m) / th) + 1)) en := by
  have hder1 : HasDerivAt (fun th ↦ 1 / (exp ((en - m) / th) + 1)) _ th :=
    (hasDerivAt_const _ 1).fun_div (((hasDerivAt_const _ (en - m)).fun_div (hasDerivAt_id' _) (by positivity)).exp.add_const 1) (by positivity)
  have hder2 : HasDerivAt (fun en ↦ 1 / (exp ((en - m) / th) + 1)) _ en :=
    (hasDerivAt_const _ 1).fun_div ((((hasDerivAt_id' _).sub_const m).div_const th).exp.add_const 1) (by positivity)
  rw [hder1.deriv, hder2.deriv]
  ring

end DerivativesOfTheFermiFunctionFor
